import Mathlib

/-!
# Electrostatic closure of a wavy glass–silicon gap: attraction, strains and energies

Voltage Vs pulls wavy glass onto conducting silicon. Mobile Li⁺ ions vacate a sharp-edged glass layer, leaving charge density −en (en is elementary charge times ion density); each position is a planar capacitor with a vacuum gap. e0 is the vacuum permittivity, er the glass's relative permittivity, xds the depletion width at contact, g0s = xds/er, and gm the gap divided by g0s. ss (equilibrium) and t (trial) are surface charge densities divided by en·xds.

Each solid is an isotropic, linearly elastic, frictionless half-space in plane strain, with Young's modulus Em, Poisson ratio nu and shear modulus Gs; x runs along the interface, z is depth. For normal surface displacement bj·cos(kx) of wavenumber k, with Cc = k·bj/(2(1−nu)), the displacements are taken as
u_x = (Cc/k)(kz−1+2nu)exp(−kz)sin(kx),
u_z = (Cc/k)(kz+2−2nu)exp(−kz)cos(kx).
uxx, uzz and uxz are their strain tensor components.
-/

open Real

namespace ElectrostaticClosureOfAWavyGlass

/-- For a positive scaled gap gm and ss = √(1 + gm²) − gm, the derivative with respect to gm of ss², the electrostatic attraction relative to its contact value, is −2·ss²/√(1 + gm²). -/
theorem deriv_scaled_attraction_wrt_scaled_gap (gm ss : ℝ) (hgm : 0 < gm) (ess : ss = √(1 + gm ^ 2) - gm) :
    deriv (fun gm ↦ (√(1 + gm ^ 2) - gm) ^ 2) gm = (-2) * ss ^ 2 / √(1 + gm ^ 2) := by
  subst ess
  have hder : HasDerivAt (fun gm ↦ (√(1 + gm ^ 2) - gm) ^ 2) _ gm :=
    (((((hasDerivAt_id' _).fun_pow 2).const_add 1).sqrt (by positivity)).fun_sub (hasDerivAt_id' _)).fun_pow 2
  rw [hder.deriv]
  field_simp
  ring

/-- At surface charge density en·xds·t and gap gm·g0s, with xds = √(2·e0·er·Vs/en), the field energies of the depleted layer and the gap minus the work of the source, all per unit area, equal er·en·Vs·g0s·(t³/3 + gm·t² − t). -/
theorem electrical_energy_in_scaled_variables (en e0 er Vs gm t xds g0s : ℝ) (hen : 0 < en) (he0 : 0 < e0) (her : 0 < er)
    (hVs : 0 < Vs) (hgm : 0 < gm) (ht : 0 < t) (exds : xds = √(2 * e0 * er * Vs / en))
    (eg0s : g0s = xds / er) :
    (en * xds * t) ^ 3 / (6 * e0 * er * en) + (en * xds * t) ^ 2 * gm * g0s / (2 * e0) - en * xds * t * Vs = er * en * Vs * g0s * (t ^ 3 / 3 + gm * t ^ 2 - t) := by
  subst eg0s exds
  grind

/-- The normal strain along the interface, uxx = ∂u_x/∂x, equals Cc·(kz − 1 + 2nu)·exp(−kz)·cos(kx). -/
theorem tangential_strain_of_sinusoidal_displacement (x z k bj nu Cc uxx : ℝ) (hx : 0 < x) (hz : 0 < z) (hk : 0 < k) (hbj : 0 < bj)
    (hnu : 0 < nu) (hne : 2 * (1 - nu) ≠ 0) (eCc : Cc = k * bj / (2 * (1 - nu)))
    (euxx : uxx = deriv (fun x ↦ k * bj / (2 * (1 - nu)) * (k * z - 1 + 2 * nu) * exp ((-k) * z) * sin (k * x) / k) x) :
    uxx = Cc * (k * z - 1 + 2 * nu) * exp ((-k) * z) * cos (k * x) := by
  subst euxx eCc
  have hder : HasDerivAt (fun x ↦ k * bj / (2 * (1 - nu)) * (k * z - 1 + 2 * nu) * exp ((-k) * z) * sin (k * x) / k) _ x :=
    (((hasDerivAt_id' _).const_mul k).sin.const_mul (k * bj / (2 * (1 - nu)) * (k * z - 1 + 2 * nu) * exp ((-k) * z))).div_const k
  rw [hder.deriv]
  field_simp

/-- The normal strain in the depth direction, uzz = ∂u_z/∂z, equals −Cc·(kz + 1 − 2nu)·exp(−kz)·cos(kx). -/
theorem depth_strain_of_sinusoidal_displacement (x z k bj nu Cc uzz : ℝ) (hx : 0 < x) (hz : 0 < z) (hk : 0 < k) (hbj : 0 < bj)
    (hnu : 0 < nu) (hne : 2 * (1 - nu) ≠ 0) (eCc : Cc = k * bj / (2 * (1 - nu)))
    (euzz : uzz = deriv (fun z ↦ k * bj / (2 * (1 - nu)) * (k * z + 2 - 2 * nu) * exp ((-k) * z) * cos (k * x) / k) z) :
    uzz = (-Cc) * (k * z + 1 - 2 * nu) * exp ((-k) * z) * cos (k * x) := by
  subst euzz eCc
  have hder : HasDerivAt (fun z ↦ k * bj / (2 * (1 - nu)) * (k * z + 2 - 2 * nu) * exp ((-k) * z) * cos (k * x) / k) _ z :=
    (((((((hasDerivAt_id' _).const_mul k).add_const 2).sub_const (2 * nu)).const_mul (k * bj / (2 * (1 - nu)))).fun_mul ((hasDerivAt_id' _).const_mul (-k)).exp).mul_const (cos (k * x))).div_const k
  rw [hder.deriv]
  field_simp
  ring

/-- The shear strain uxz = (∂u_x/∂z + ∂u_z/∂x)/2 equals −Cc·kz·exp(−kz)·sin(kx). -/
theorem shear_strain_of_sinusoidal_displacement (x z k bj nu Cc uxz : ℝ) (hx : 0 < x) (hz : 0 < z) (hk : 0 < k) (hbj : 0 < bj)
    (hnu : 0 < nu) (hne : 2 * (1 - nu) ≠ 0) (eCc : Cc = k * bj / (2 * (1 - nu)))
    (euxz : uxz = (deriv (fun z ↦ k * bj / (2 * (1 - nu)) * (k * z - 1 + 2 * nu) * exp ((-k) * z) * sin (k * x) / k) z + deriv (fun x ↦ k * bj / (2 * (1 - nu)) * (k * z + 2 - 2 * nu) * exp ((-k) * z) * cos (k * x) / k) x) / 2) :
    uxz = (-Cc) * k * z * exp ((-k) * z) * sin (k * x) := by
  subst euxz eCc
  have hder1 : HasDerivAt (fun z ↦ k * bj / (2 * (1 - nu)) * (k * z - 1 + 2 * nu) * exp ((-k) * z) * sin (k * x) / k) _ z :=
    (((((((hasDerivAt_id' _).const_mul k).sub_const 1).add_const (2 * nu)).const_mul (k * bj / (2 * (1 - nu)))).fun_mul ((hasDerivAt_id' _).const_mul (-k)).exp).mul_const (sin (k * x))).div_const k
  have hder2 : HasDerivAt (fun x ↦ k * bj / (2 * (1 - nu)) * (k * z + 2 - 2 * nu) * exp ((-k) * z) * cos (k * x) / k) _ x :=
    (((hasDerivAt_id' _).const_mul k).cos.const_mul (k * bj / (2 * (1 - nu)) * (k * z + 2 - 2 * nu) * exp ((-k) * z))).div_const k
  rw [hder1.deriv, hder2.deriv]
  field_simp
  ring

/-- With Gs = Em/(2(1 + nu)), the expression Gs·Cc²·(1 − nu)/k for the mean elastic energy per unit area of one solid equals Em·k·bj²/(8(1 − nu²)). -/
theorem elastic_energy_in_terms_of_youngs_modulus (k Em bj nu Cc Gs : ℝ) (hk : 0 < k) (hEm : 0 < Em) (hbj : 0 < bj) (hnu : 0 < nu)
    (hne : 2 * (1 - nu) ≠ 0) (hne1 : 8 * (1 - nu ^ 2) ≠ 0)
    (eCc : Cc = k * bj / (2 * (1 - nu))) (eGs : Gs = Em / (2 * (1 + nu))) :
    Gs * Cc ^ 2 * (1 - nu) / k = Em * k * bj ^ 2 / (8 * (1 - nu ^ 2)) := by
  subst eGs eCc
  grind

end ElectrostaticClosureOfAWavyGlass
